# The averaged charge at a sharp junction of two neutral plane stacks is the difference of their cell polarisations

Join two crystals made of equally spaced charged planes, each repeating a neutral cell of p planes unchanged up to the interface. The charge near the interface, averaged over window ends that run through one full period on each side, is P_l − P_r. Here P_l and P_r are the dipoles per length of the left and right crystals' cells, with the cells counted off from the interface. For LaAlO3 beginning with a LaO plane on SrTiO3, with ideal ionic charges, this gives half an elementary charge per surface cell.

The average is needed because the charge found near a polar interface depends on where the count stops. Let l_n and r_n be the plane charges of the two crystals, with n an integer. The left crystal fills n < 0 and the right one n ≥ 0. Write Q(a, b) for the charge in the window −a ≤ n < b.

```lean
import Mathlib

open Finset

namespace PolarInterface

noncomputable section
```

## A period of at least one plane

`IsNeutralStack p f` collects three conditions on a crystal `f`: the period is positive, the charges repeat, and the planes 0, …, p − 1 sum to zero. Charges are real numbers, and planes are one unit apart.

```lean
/-- A crystal seen as a stack of charged planes: the charges repeat after `p ≥ 1` planes,
and each cell of `p` planes is neutral. -/
def IsNeutralStack (p : ℕ) (f : ℤ → ℝ) : Prop :=
  0 < p ∧ (∀ n : ℤ, f (n + p) = f n) ∧ ∑ k ∈ range p, f (k : ℤ) = 0
```

Positivity gives the cell a length to divide by:

P = (1/p) Σ_{k=0}^{p−1} k f_k

```lean
/-- Polarisation of the cell of planes `0, …, p - 1`: its dipole divided by its length,
for `p ≥ 1` and unit distance between planes. -/
def polarisation (p : ℕ) (f : ℤ → ℝ) : ℝ :=
  (∑ k ∈ range p, (k : ℝ) * f (k : ℤ)) / p
```

`polarisation` is the dipole density of this particular cell of infinitely thin planes, not the bulk polarisation of electronic-structure theory. The main proof uses `0 < p` only to clear denominators. At p = 0 there is no cell, and Lean's convention x/0 = 0 would merely make both sides zero.

## Crystals unchanged up to the interface

`junction` keeps every plane at its bulk charge right up to the boundary. This is the step from model to material that the hypotheses leave open: real planes relax, intermix and exchange electrons.

```lean
/-- Two crystals joined at plane `0`: `l` fills the negative planes and `r` the others. -/
def junction (l r : ℤ → ℝ) (n : ℤ) : ℝ := if n < 0 then l n else r n

/-- Total charge of the planes in the window `[-a, b)`. -/
def windowCharge (q : ℤ → ℝ) (a b : ℕ) : ℝ := ∑ n ∈ Ico (-(a : ℤ)) (b : ℤ), q n
```

The average takes a = A + 1, …, A + p and b = B + 1, …, B + p, where A and B set how far from the interface the two ranges begin.

```lean
/-- Window charge averaged over `a = A + 1, …, A + p` and `b = B + 1, …, B + p`,
for `p ≥ 1`. -/
def meanInterfaceCharge (p A B : ℕ) (q : ℤ → ℝ) : ℝ :=
  (∑ i ∈ range p, ∑ j ∈ range p, windowCharge q (A + i + 1) (B + j + 1)) / (p : ℝ) ^ 2
```

By hand, the sharp boundary splits the window charge into two sums:

Q(a, b) = L(a) + R(b)

L(a) = Σ_{k=0}^{a−1} l_{−(k+1)}

R(b) = Σ_{k=0}^{b−1} r_k

The proof builds the window one plane at a time, by induction first on `b` with an empty left side and then on `a`.

```lean
/-- The charge in a window around the junction is the charge of the first `a` planes
to the left plus that of the first `b` planes to the right. -/
theorem windowCharge_junction (l r : ℤ → ℝ) (a b : ℕ) :
    windowCharge (junction l r) a b =
      ∑ k ∈ range a, l (-((k : ℤ) + 1)) + ∑ k ∈ range b, r (k : ℤ) := by
  induction a with
  | zero =>
    induction b with
    | zero => simp [windowCharge]
    | succ b ih =>
      have h : Ico (-((0 : ℕ) : ℤ)) ((b + 1 : ℕ) : ℤ)
          = insert (b : ℤ) (Ico (-((0 : ℕ) : ℤ)) (b : ℤ)) := by
        ext n
        simp only [mem_insert, mem_Ico]
        omega
      have hj : junction l r (b : ℤ) = r b := if_neg (by omega)
      unfold windowCharge at *
      rw [h, sum_insert (by simp), ih, hj, sum_range_succ (fun k : ℕ => r (k : ℤ)) b]
      ring
  | succ a ih =>
    have h : Ico (-((a + 1 : ℕ) : ℤ)) (b : ℤ)
        = insert (-((a : ℤ) + 1)) (Ico (-(a : ℤ)) (b : ℤ)) := by
      ext n
      simp only [mem_insert, mem_Ico]
      omega
    have hj : junction l r (-((a : ℤ) + 1)) = l (-((a : ℤ) + 1)) := if_pos (by omega)
    unfold windowCharge at *
    rw [h, sum_insert (by simp only [mem_Ico]; omega), ih, hj,
      sum_range_succ (fun k : ℕ => l (-((k : ℤ) + 1))) a]
    ring
```

If plane 0 carried an extra charge s, every window in the average would contain it, and the result would rise by s.

## Neutral cells

Neutrality says that no net charge builds up in the bulk. With periodicity it gives R(b + p) = R(b), so the sum of R over p consecutive ends is the same wherever they begin. Starting at b = 1, the charge r_k is counted p − k times:

Σ_{b=1}^{p} R(b) = Σ_{k=0}^{p−1} (p − k) r_k = −Σ_{k=0}^{p−1} k r_k = −p P_r

In `sum_accumulated`, `hR` is the periodicity of the accumulated charge and `hm` is the summation by parts. The induction on `B` moves the range by one place, which exchanges two equal terms.

```lean
/-- For a neutral periodic sequence of charges, the accumulated charge summed over `p`
consecutive end points is minus the cell dipole, wherever the end points begin. -/
theorem sum_accumulated (f : ℕ → ℝ) (p B : ℕ) (hper : ∀ k, f (k + p) = f k)
    (h0 : ∑ k ∈ range p, f k = 0) :
    ∑ j ∈ range p, ∑ k ∈ range (B + j + 1), f k = -∑ k ∈ range p, (k : ℝ) * f k := by
  -- neutrality makes the accumulated charge periodic
  have hR : ∀ b, ∑ k ∈ range (b + p), f k = ∑ k ∈ range b, f k := by
    intro b
    induction b with
    | zero => simpa using h0
    | succ b ih =>
      rw [show b + 1 + p = (b + p) + 1 by omega, sum_range_succ, sum_range_succ, ih, hper]
  -- summation by parts
  have hm : ∀ m : ℕ, ∑ j ∈ range m, ∑ k ∈ range (j + 1), f k
      = m * ∑ k ∈ range m, f k - ∑ k ∈ range m, (k : ℝ) * f k := by
    intro m
    induction m with
    | zero => simp
    | succ m ih =>
      simp only [sum_range_succ] at ih ⊢
      push_cast
      linear_combination ih
  induction B with
  | zero =>
    have h := hm p
    rw [h0] at h
    simpa using h
  | succ B ih =>
    rw [← ih]
    have h1 := sum_range_succ (fun j => ∑ k ∈ range (B + j + 1), f k) p
    have h2 := sum_range_succ' (fun j => ∑ k ∈ range (B + j + 1), f k) p
    have h3 := hR (B + 1)
    rw [show B + 1 + p = B + p + 1 by omega] at h3
    simp only [add_zero] at h2
    beta_reduce at h1
    have e : ∑ j ∈ range p, ∑ k ∈ range (B + 1 + j + 1), f k
        = ∑ j ∈ range p, ∑ k ∈ range (B + (j + 1) + 1), f k :=
      sum_congr rfl (fun j _ => by rw [show B + 1 + j + 1 = B + (j + 1) + 1 by omega])
    rw [e]
    linarith
```

Without neutrality the average can depend on B. Take p = 1, l = 0 and r_n = 1: the window holds b charges, so the average is B + 1, while both polarisations vanish.

## Repetition of the cell

Periodicity also relates the planes just left of the interface to the cell that defines P_l. For 0 ≤ k < p, l_{−(k+1)} = l_{p−1−k}. With m = p − 1 − k and neutrality,

Σ_{k=0}^{p−1} k l_{−(k+1)} = Σ_{m=0}^{p−1} (p − 1 − m) l_m = −p P_l

Read outwards from the interface, the left cell has the opposite dipole. The argument for R, applied to this mirrored sequence, gives Σ L(a) = +p P_l over any p consecutive a. In the proof, `hk` is the periodicity step and `sum_range_reflect` reverses the order of summation.

```lean
/-- Read from the interface to the left, a neutral stack again has neutral cells, and
its cell dipole has the opposite sign. -/
theorem mirror_cell {p : ℕ} {l : ℤ → ℝ} (h : IsNeutralStack p l) :
    ∑ k ∈ range p, l (-((k : ℤ) + 1)) = 0 ∧
      ∑ k ∈ range p, (k : ℝ) * l (-((k : ℤ) + 1))
        = -∑ k ∈ range p, (k : ℝ) * l (k : ℤ) := by
  obtain ⟨_, hper, h0⟩ := h
  have hk : ∀ k ∈ range p, l (-((k : ℤ) + 1)) = l ((p - 1 - k : ℕ) : ℤ) := by
    intro k hk
    have hlt := mem_range.mp hk
    rw [← hper (-((k : ℤ) + 1))]
    congr 1
    omega
  refine ⟨(sum_congr rfl hk).trans
    ((sum_range_reflect (fun m : ℕ => l (m : ℤ)) p).trans h0), ?_⟩
  calc ∑ k ∈ range p, (k : ℝ) * l (-((k : ℤ) + 1))
      = ∑ k ∈ range p, (fun m : ℕ => ((p : ℝ) - 1 - m) * l (m : ℤ)) (p - 1 - k) := by
        refine sum_congr rfl (fun k hk' => ?_)
        have hlt := mem_range.mp hk'
        have h1 : (p - 1 - k) + k + 1 = p := by omega
        have h2 : ((p - 1 - k : ℕ) : ℝ) + k + 1 = p := by exact_mod_cast h1
        have e : ((p - 1 - k : ℕ) : ℝ) = (p : ℝ) - 1 - k := by linarith
        rw [hk k hk']
        beta_reduce
        rw [e]
        ring
    _ = ∑ m ∈ range p, ((p : ℝ) - 1 - m) * l (m : ℤ) :=
        sum_range_reflect (fun m : ℕ => ((p : ℝ) - 1 - m) * l (m : ℤ)) p
    _ = ((p : ℝ) - 1) * ∑ m ∈ range p, l (m : ℤ) - ∑ m ∈ range p, (m : ℝ) * l (m : ℤ) := by
        rw [mul_sum, ← sum_sub_distrib]
        exact sum_congr rfl (fun m _ => by ring)
    _ = -∑ k ∈ range p, (k : ℝ) * l (k : ℤ) := by rw [h0]; ring
```

A neutral first cell without repetition is not enough once B ≥ 1. With p = 1, l = 0 and a single charge r_1 = 1, the average is 1 and both polarisations are 0.

## One period for both crystals

The same p serves both stacks, so each side's sum occurs p times in the double average:

(1/p²)(p · p P_l − p · p P_r) = P_l − P_r

`interface_charge` states this for all natural numbers `A` and `B`. Its proof applies `sum_accumulated` to each side (`hL` and `hR`), separates the double sum and clears denominators.

```lean
/-- The averaged charge at the junction of two neutral stacks of common period is the
difference of their polarisations, wherever the averaging ranges begin. -/
theorem interface_charge {p : ℕ} {l r : ℤ → ℝ} (hl : IsNeutralStack p l)
    (hr : IsNeutralStack p r) (A B : ℕ) :
    meanInterfaceCharge p A B (junction l r) = polarisation p l - polarisation p r := by
  have hp : (p : ℝ) ≠ 0 := Nat.cast_ne_zero.mpr hl.1.ne'
  obtain ⟨hz, hw⟩ := mirror_cell hl
  have hperL : ∀ k : ℕ, l (-(((k + p : ℕ) : ℤ) + 1)) = l (-((k : ℤ) + 1)) := by
    intro k
    rw [← hl.2.1 (-(((k + p : ℕ) : ℤ) + 1))]
    congr 1
    push_cast
    ring
  have hL : ∑ i ∈ range p, ∑ k ∈ range (A + i + 1), l (-((k : ℤ) + 1))
      = ∑ k ∈ range p, (k : ℝ) * l (k : ℤ) :=
    (sum_accumulated (fun k : ℕ => l (-((k : ℤ) + 1))) p A hperL hz).trans
      (by rw [hw, neg_neg])
  have hR : ∑ j ∈ range p, ∑ k ∈ range (B + j + 1), r (k : ℤ)
      = -∑ k ∈ range p, (k : ℝ) * r (k : ℤ) :=
    sum_accumulated (fun k : ℕ => r (k : ℤ)) p B
      (fun k => by push_cast; exact hr.2.1 k) hr.2.2
  -- the double average separates into a left and a right part
  simp only [meanInterfaceCharge, polarisation, windowCharge_junction, sum_add_distrib,
    sum_const, card_range, nsmul_eq_mul, ← mul_sum, hL, hR]
  rw [← sub_div, div_eq_div_iff (pow_ne_zero 2 hp) hp]
  ring
```

Stacks with different periods can be described by a common multiple. Repeating a neutral cell leaves its P unchanged.

## Cells that begin at plane 0

Both polarisations refer to the cell that starts at plane 0, so P_r records how the right crystal is terminated. Moving the origin of a neutral stack f by one plane gives

(1/p) Σ_{k=0}^{p−1} k f_{k+1} = (1/p)(Σ_{k=0}^{p−1} k f_k + p f_p − Σ_{k=0}^{p−1} f_{k+1}) = P + f_0

because f_p = f_0 and the shifted cell is also neutral. The proof obtains the two shifted sums by induction (`hs` and `hd`).

```lean
/-- Moving the cell origin of a neutral stack by one plane keeps the stack neutral and
changes the polarisation by the charge of the plane passed over. -/
theorem polarisation_shift {p : ℕ} {f : ℤ → ℝ} (h : IsNeutralStack p f) :
    IsNeutralStack p (fun n => f (n + 1)) ∧
      polarisation p (fun n => f (n + 1)) = polarisation p f + f 0 := by
  obtain ⟨hp, hper, h0⟩ := h
  have hp' : (p : ℝ) ≠ 0 := Nat.cast_ne_zero.mpr hp.ne'
  have hfp : f (p : ℤ) = f 0 := by simpa using hper 0
  have hs : ∀ m : ℕ, ∑ k ∈ range m, f ((k : ℤ) + 1)
      = ∑ k ∈ range m, f (k : ℤ) + f (m : ℤ) - f 0 := by
    intro m
    induction m with
    | zero => simp
    | succ m ih =>
      rw [sum_range_succ, sum_range_succ, ih]
      push_cast
      ring
  have hd : ∀ m : ℕ, ∑ k ∈ range m, (k : ℝ) * f ((k : ℤ) + 1)
      = ∑ k ∈ range m, (k : ℝ) * f (k : ℤ) + m * f (m : ℤ)
        - ∑ k ∈ range m, f ((k : ℤ) + 1) := by
    intro m
    induction m with
    | zero => simp
    | succ m ih =>
      simp only [sum_range_succ]
      rw [ih]
      push_cast
      ring
  have hz : ∑ k ∈ range p, f ((k : ℤ) + 1) = 0 := by rw [hs p, h0, hfp]; ring
  refine ⟨⟨hp, fun n => ?_, hz⟩, ?_⟩
  · beta_reduce
    rw [← hper (n + 1)]
    congr 1
    ring
  · unfold polarisation
    rw [hd p, hz, hfp, sub_zero, add_div, mul_div_cancel_left₀ _ hp']
```

A cell with its origin one plane off therefore misstates P by the charge of that plane. Physically, removing the first plane of the right crystal and closing the gap lowers the interface charge by r_0, as substitution in the main theorem shows.

```lean
/-- Removing the first plane of the right crystal and closing the gap lowers the averaged
interface charge of two neutral stacks by the charge of that plane. -/
theorem change_termination {p : ℕ} {l r : ℤ → ℝ} (hl : IsNeutralStack p l)
    (hr : IsNeutralStack p r) (A B : ℕ) :
    meanInterfaceCharge p A B (junction l (fun n => r (n + 1)))
      = meanInterfaceCharge p A B (junction l r) - r 0 := by
  obtain ⟨hn, hP⟩ := polarisation_shift hr
  rw [interface_charge hl hn, interface_charge hl hr, hP]
  ring
```

## Window ends averaged over a whole period

In the ionic picture LaO planes carry +1 and AlO2 planes −1, in elementary charges per surface cell, and SrTiO3 planes carry 0.

```lean
/-- Plane charges of LaAlO3 in the ionic picture: `+1` on even planes (LaO) and `-1` on
odd planes (AlO2). -/
def laAlO3 (n : ℤ) : ℝ := if Even n then 1 else -1
```

Here P_l = 0 and P_r = (0 · 1 + 1 · (−1))/2 = −1/2, so the average is 1/2. The proof checks that both stacks are neutral and evaluates the formula.

```lean
/-- LaAlO3 beginning with a LaO plane on SrTiO3, whose planes are taken as uncharged,
has an averaged interface charge of one half. -/
theorem laAlO3_srTiO3 (A B : ℕ) :
    meanInterfaceCharge 2 A B (junction (fun _ => 0) laAlO3) = 1 / 2 := by
  have hl : IsNeutralStack 2 (fun _ => 0) := ⟨by norm_num, fun _ => rfl, by simp⟩
  have hr : IsNeutralStack 2 laAlO3 :=
    ⟨by norm_num, fun n => by simp [laAlO3],
      by simp [sum_range_succ, laAlO3]⟩
  rw [interface_charge hl hr]
  norm_num [polarisation, sum_range_succ, laAlO3]
```

In this model of fixed charges, 1/2 is the charge that carriers at the interface must compensate if neither crystal is to have an average electric field.

A single window never shows this value. It holds 0 or 1 as b is even or odd, by induction on `b`.

```lean
/-- Without averaging, a window around the same interface holds charge `0` or `1`,
according to whether it contains an even or odd number of LaAlO3 planes. -/
theorem laAlO3_single_window (a b : ℕ) :
    windowCharge (junction (fun _ => 0) laAlO3) a b = if Even b then 0 else 1 := by
  rw [windowCharge_junction, sum_const_zero, zero_add]
  induction b with
  | zero => simp
  | succ b ih =>
    rw [sum_range_succ, ih]
    by_cases h : Even b <;> simp [laAlO3, Nat.even_add_one, h]

end

end PolarInterface
```

```lean
#print axioms PolarInterface.interface_charge
#print axioms PolarInterface.change_termination
#print axioms PolarInterface.laAlO3_srTiO3
#print axioms PolarInterface.laAlO3_single_window
```

```
'PolarInterface.interface_charge' depends on axioms: [propext, Classical.choice, Quot.sound]
'PolarInterface.change_termination' depends on axioms: [propext, Classical.choice, Quot.sound]
'PolarInterface.laAlO3_srTiO3' depends on axioms: [propext, Classical.choice, Quot.sound]
'PolarInterface.laAlO3_single_window' depends on axioms: [propext, Classical.choice, Quot.sound]
```
